import Mathlib

/-!
# Large particles in a filtered slurry loop: tank concentration and filter depth

Slurry circulates at flow Q from a well-mixed tank of volume V through a pump, then a depth filter, and back. Each pass, the pump adds g large particles per volume and the filter retains a fraction p; both are constant. The tank concentration C starts at C₀. With x = C/g, x0 = C₀/g and sv = Qt/V (turnovers in time t), the particle balance is dx/dsv = (1 − p)(x + 1) − x. The steady concentration is C∞ = (1 − p)g/p and the relaxation time is τ = V/(pQ).

Each filter layer dz captures a fraction λ dz of the particles reaching it. For depth L, Lam = λL is the dimensionless depth, and the transmitted fraction is 1 − p = exp(−Lam). The symbol y is an arbitrary positive constant multiplying Lam.
-/

open Real

namespace LargeParticlesInAFilteredSlurry

/-- The scaled concentration x = (1 − p)/p + (x0 − (1 − p)/p)·exp(−p·sv) satisfies the balance dx/dsv = (1 − p)(x + 1) − x for sv > 0. -/
theorem exponential_relaxation_solves_particle_balance (sv x0 p : ℝ) (hsv : 0 < sv) (hx0 : 0 < x0) (hp : 0 < p) :
    deriv (fun sv ↦ (1 - p) / p + (x0 - (1 - p) / p) * exp ((-p) * sv)) sv = (1 - p) * ((1 - p) / p + (x0 - (1 - p) / p) * exp ((-p) * sv) + 1) - ((1 - p) / p + (x0 - (1 - p) / p) * exp ((-p) * sv)) := by
  have hder : HasDerivAt (fun sv ↦ (1 - p) / p + (x0 - (1 - p) / p) * exp ((-p) * sv)) _ sv :=
    (((hasDerivAt_id' _).const_mul (-p)).exp.const_mul (x0 - (1 - p) / p)).const_add ((1 - p) / p)
  rw [hder.deriv]
  field_simp
  ring

/-- At sv = 0, the exponential solution equals the initial scaled concentration x0. -/
theorem exponential_relaxation_starts_at_initial_concentration (x0 p : ℝ) (hx0 : 0 < x0) (hp : 0 < p) :
    (1 - p) / p + (x0 - (1 - p) / p) * exp ((-p) * 0) = x0 := by
  norm_num

/-- Slurry at the scaled concentration C∞/g = (1 − p)/p returns to the tank at that same concentration after passing through the pump and the filter. -/
theorem steady_concentration_unchanged_by_one_pass (p : ℝ) (hp : 0 < p) :
    (1 - p) * ((1 - p) / p + 1) = (1 - p) / p := by
  field_simp
  ring

/-- The ratio C/C₀ = x/x0 is the sum of exp(−p·sv), for the initial particles, and (1 − p)/(p·x0)·(1 − exp(−p·sv)), for those made by the pump. -/
theorem concentration_splits_into_initial_and_pump_made_parts (sv x0 p : ℝ) (hsv : 0 < sv) (hx0 : 0 < x0) (hp : 0 < p) :
    ((1 - p) / p + (x0 - (1 - p) / p) * exp ((-p) * sv)) / x0 = exp ((-p) * sv) + (1 - p) / (p * x0) * (1 - exp ((-p) * sv)) := by
  field_simp
  ring

/-- The derivative of exp(−y·Lam) with respect to the dimensionless depth Lam is −y·exp(−y·Lam). For y = 1, the function differentiated is the filter's transmitted fraction. -/
theorem derivative_of_exponential_attenuation_with_depth (Lam y : ℝ) (hLam : 0 < Lam) (hy : 0 < y) :
    deriv (fun Lam ↦ exp ((-y) * Lam)) Lam = (-y) * exp ((-y) * Lam) := by
  have hder : HasDerivAt (fun Lam ↦ exp ((-y) * Lam)) _ Lam :=
    ((hasDerivAt_id' _).const_mul (-y)).exp
  rw [hder.deriv]
  ring

/-- With p = 1 − exp(−Lam), the steady scaled concentration C∞/g = (1 − p)/p equals 1/(exp(Lam) − 1). -/
theorem steady_concentration_in_terms_of_filter_depth (Lam : ℝ) (hLam : 0 < Lam) (hne : 1 - exp (-Lam) ≠ 0) (hne1 : exp Lam - 1 ≠ 0) :
    exp (-Lam) / (1 - exp (-Lam)) = 1 / (exp Lam - 1) := by
  simp only [Real.exp_add, Real.exp_sub, Real.exp_neg]
  field_simp

/-- The relaxation time in turnovers, Qτ/V = 1/(1 − exp(−Lam)), equals one plus the steady scaled concentration C∞/g = 1/(exp(Lam) − 1). -/
theorem relaxation_turnovers_eq_one_add_steady_concentration (Lam : ℝ) (hLam : 0 < Lam) (hne : 1 - exp (-Lam) ≠ 0) (hne1 : exp Lam - 1 ≠ 0) :
    1 / (1 - exp (-Lam)) = 1 + 1 / (exp Lam - 1) := by
  simp only [Real.exp_add, Real.exp_sub, Real.exp_neg]
  field_simp
  ring

end LargeParticlesInAFilteredSlurry
